import Mathlib

/-!
# The cone of purely longitudinal waves in a hexagonal crystal

A plane elastic wave travels through a homogeneous, linearly elastic hexagonal crystal without initial stress, body forces or piezoelectric coupling. Its unit normal n makes the angle θ with the sixfold axis c, and w = cos²θ. With the Voigt stiffnesses C₁₁, C₃₃, C₁₃ and C₄₄, the symbols are a = C₁₁ − C₁₃ − 2C₄₄, b = C₃₃ − C₁₃ − 2C₄₄ and hh = C₁₃ + 2C₄₄, all three taken as positive.

The quartic form F = Cᵢⱼₖₗnᵢnⱼnₖnₗ is then hh + a(1 − w)² + bw². A wave is purely longitudinal, with its displacement along n, exactly where F is stationary on the unit sphere, and there F equals the density times the squared wave speed. Between the c axis and the basal plane this happens on a cone, at w = a/(a + b).
-/

open Real

namespace TheConeOfPurelyLongitudinalWaves

/-- The derivative of the quartic form F with respect to w = cos²θ is zero at w = a/(a + b). -/
theorem quartic_form_stationary_on_cone (a b hh : ℝ) (ha : 0 < a) (hb : 0 < b) (hhh : 0 < hh) :
    deriv (fun w ↦ hh + a * (1 - w) ^ 2 + b * w ^ 2) (a / (a + b)) = 0 := by
  have hder : HasDerivAt (fun w ↦ hh + a * (1 - w) ^ 2 + b * w ^ 2) _ (a / (a + b)) :=
    (((((hasDerivAt_id' _).const_sub 1).fun_pow 2).const_mul a).const_add hh).fun_add (((hasDerivAt_id' _).fun_pow 2).const_mul b)
  rw [hder.deriv]
  field_simp
  ring

/-- At w = a/(a + b), the quartic form F has the value hh + ab/(a + b). -/
theorem quartic_form_value_on_cone (a b hh : ℝ) (ha : 0 < a) (hb : 0 < b) (hhh : 0 < hh) :
    hh + a * (1 - a / (a + b)) ^ 2 + b * (a / (a + b)) ^ 2 = hh + a * b / (a + b) := by
  field_simp
  ring

end TheConeOfPurelyLongitudinalWaves
